import Mathlib

/-!
# Activation plot of a Schottky contact with a temperature-dependent barrier

Electrons cross a uniform Schottky barrier on an n-type semiconductor by thermionic emission alone, with Boltzmann statistics. The saturation current is taken as I_s = S A* T² exp(−qφ_B(T)/kT), with contact area S and temperature-independent Richardson constant A*. The activation plot shows ln(I_s/T²) against x = 1/T, with currents in amperes and temperatures in kelvins.

In the theorems, qq is the elementary charge q, kk the Boltzmann constant k, and B is S A* in A/K². The barrier, in volts, is either linear, φ_B = f0 − al·T, or quadratic, φ_B = f0 − b·T², with positive al and b; f0 is either law's value at T = 0. The symbols t1, t2 are two temperatures; x1, x2, x3 are the abscissas and z1, z2, z3 the ordinates of three points in a line fit.
-/

open Real

namespace ActivationPlotOfASchottkyContact

/-- For the linear barrier φ_B = f0 − al·T, the slope of ln(I_s/T²) against 1/T is −q·f0/k at every temperature, independent of al. -/
theorem activation_slope_for_linear_barrier (qq kk x B f0 al : ℝ) (hqq : 0 < qq) (hkk : 0 < kk) (hx : 0 < x) (hB : 0 < B)
    (hf0 : 0 < f0) (hal : 0 < al) :
    deriv (fun x ↦ log (B * exp ((-qq) * (f0 - al / x) * x / kk))) x = (-qq) * f0 / kk := by
  have hder : HasDerivAt (fun x ↦ log (B * exp ((-qq) * (f0 - al / x) * x / kk))) _ x :=
    (((((((hasDerivAt_const _ al).fun_div (hasDerivAt_id' _) (by positivity)).const_sub f0).const_mul (-qq)).fun_mul (hasDerivAt_id' _)).div_const kk).exp.const_mul B).log (by positivity)
  rw [hder.deriv]
  field_simp
  ring

/-- For three points with positive coordinates, the sum of (xi − xj)(zi − zj) over the three pairs equals 3 Σ xi·zi − (Σ xi)(Σ zi), the numerator of the least-squares slope. -/
theorem three_point_pair_sum_eq_least_squares_numerator (x1 x2 x3 z1 z2 z3 : ℝ) (hx1 : 0 < x1) (hx2 : 0 < x2) (hx3 : 0 < x3) (hz1 : 0 < z1)
    (hz2 : 0 < z2) (hz3 : 0 < z3) :
    (x1 - x2) * (z1 - z2) + (x1 - x3) * (z1 - z3) + (x2 - x3) * (z2 - z3) = 3 * (x1 * z1 + x2 * z2 + x3 * z3) - (x1 + x2 + x3) * (z1 + z2 + z3) := by
  ring

/-- For the quadratic barrier φ_B = f0 − b·T², the local slope of ln(I_s/T²) against 1/T is −(q/k)(f0 + b·T²). -/
theorem activation_slope_for_quadratic_barrier (qq kk x B f0 b : ℝ) (hqq : 0 < qq) (hkk : 0 < kk) (hx : 0 < x) (hB : 0 < B)
    (hf0 : 0 < f0) (hb : 0 < b) :
    deriv (fun x ↦ log (B * exp ((-qq) * (f0 - b / x ^ 2) * x / kk))) x = (-qq) / kk * (f0 + b / x ^ 2) := by
  have hder : HasDerivAt (fun x ↦ log (B * exp ((-qq) * (f0 - b / x ^ 2) * x / kk))) _ x :=
    (((((((hasDerivAt_const _ b).fun_div ((hasDerivAt_id' _).fun_pow 2) (by positivity)).const_sub f0).const_mul (-qq)).fun_mul (hasDerivAt_id' _)).div_const kk).exp.const_mul B).log (by positivity)
  rw [hder.deriv]
  field_simp
  ring

/-- The straight line through the values of the quadratic barrier f0 − b·T² at two different temperatures t1 and t2 has the value f0 + b·t1·t2 at T = 0. -/
theorem quadratic_barrier_chord_extrapolated_to_zero_temperature (f0 b t1 t2 : ℝ) (hf0 : 0 < f0) (hb : 0 < b) (ht1 : 0 < t1) (ht2 : 0 < t2)
    (hne : t2 - t1 ≠ 0) :
    (t2 * (f0 - b * t1 ^ 2) - t1 * (f0 - b * t2 ^ 2)) / (t2 - t1) = f0 + b * t1 * t2 := by
  field_simp
  ring

/-- For the linear barrier φ_B = f0 − al·T, the local slope of ln I_s against 1/T, without dividing the current by T², is −q·f0/k − 2T. -/
theorem log_saturation_current_slope_for_linear_barrier (qq kk x B f0 al : ℝ) (hqq : 0 < qq) (hkk : 0 < kk) (hx : 0 < x) (hB : 0 < B)
    (hf0 : 0 < f0) (hal : 0 < al) :
    deriv (fun x ↦ log (B / x ^ 2 * exp ((-qq) * (f0 - al / x) * x / kk))) x = (-qq) * f0 / kk - 2 / x := by
  have hder : HasDerivAt (fun x ↦ log (B / x ^ 2 * exp ((-qq) * (f0 - al / x) * x / kk))) _ x :=
    (((hasDerivAt_const _ B).fun_div ((hasDerivAt_id' _).fun_pow 2) (by positivity)).fun_mul ((((((hasDerivAt_const _ al).fun_div (hasDerivAt_id' _) (by positivity)).const_sub f0).const_mul (-qq)).fun_mul (hasDerivAt_id' _)).div_const kk).exp).log (by positivity)
  rw [hder.deriv]
  field_simp
  ring

end ActivationPlotOfASchottkyContact
